import Mathlib

/-!
# Height and shape of the conductance peak of a MOS capacitor

A silicon MOS capacitor in depletion is modelled by the oxide capacitance Co in series with a parallel pair: the depletion capacitance Cd and one interface-trap branch, a capacitance Ct in series with a resistance, with time constant τ. All capacitances are positive and per unit gate area. Gate leakage, contact resistance and minority-carrier response are neglected.

At angular frequency ω the measured admittance is Gm + jωCm. With A = Co + Cd and B = Co + Cd + Ct, the circuit gives Gm/ω = Co²·Ct·ωτ/(B² + A²(ωτ)²). This peaks at ωτ = B/A with height Psym = Co²·Ct/(2AB). The capacitance Cm is Co(Cd + Ct)/B at low frequency, where the traps follow the signal, and Co·Cd/A at high frequency, where they do not. These expressions are taken as given. The symbol u > 0 is ω divided by the angular frequency of the peak.
-/

open Real

namespace HeightAndShapeOfTheConductance

/-- Half the difference between the low-frequency and high-frequency measured capacitances equals the peak height Psym of Gm/ω. -/
theorem peak_height_eq_half_capacitance_step (Co Cd Ct Psym : ℝ) (hCo : 0 < Co) (hCd : 0 < Cd) (hCt : 0 < Ct)
    (ePsym : Psym = Co ^ 2 * Ct / (2 * (Co + Cd) * (Co + Cd + Ct))) :
    (Co * (Cd + Ct) / (Co + Cd + Ct) - Co * Cd / (Co + Cd)) / 2 = Psym := by
  subst ePsym
  field_simp
  ring

/-- At u times the peak frequency, that is at ωτ = u·B/A, the expression for Gm/ω equals Psym·2/(u + 1/u). -/
theorem loss_curve_in_terms_of_normalized_frequency (Co Cd Ct u Psym : ℝ) (hCo : 0 < Co) (hCd : 0 < Cd) (hCt : 0 < Ct) (hu : 0 < u)
    (ePsym : Psym = Co ^ 2 * Ct / (2 * (Co + Cd) * (Co + Cd + Ct))) :
    Co ^ 2 * Ct * (u * (Co + Cd + Ct) / (Co + Cd)) / ((Co + Cd + Ct) ^ 2 + (u * (Co + Cd + Ct) / (Co + Cd)) ^ 2 * (Co + Cd) ^ 2) = Psym * 2 / (u + 1 / u) := by
  subst ePsym
  field_simp
  ring

end HeightAndShapeOfTheConductance
